import Mathlib

/-!
# Stray inductance in a capacitor discharge through a flash lamp

A capacitor of capacitance Cs, charged to voltage Vs, discharges through a series inductance Lq into a flash lamp whose voltage is Ks·√I at current I. There is no other resistance. Without inductance, the initial current is I₀ = Vs²/Ks² and the decay time scale is ss = Ks²·Cs/Vs. The rise time scale is τ = Lq·I₀/Vs, and ep = τ/ss. Let x = t/ss be the scaled time, and v and y the capacitor and lamp voltages divided by Vs. The loop equations are taken as 2·ep·y·dy/dx = v − y and dv/dx = −y², starting from v = 1, y = 0. The inductor voltage divided by Vs is z = v − y. Finally, f is the fraction of the stored energy E₀ = Cs·Vs²/2 not yet delivered to the lamp.
-/

open Real

namespace StrayInductanceInACapacitorDischarge

/-- The ratio ep of the rise time scale Lq·I₀/Vs to the decay time scale ss equals Lq·Vs²/(Ks⁴·Cs). -/
theorem rise_to_decay_time_ratio (Ks Cs Vs Lq ss : ℝ) (hKs : 0 < Ks) (hCs : 0 < Cs) (hVs : 0 < Vs) (hLq : 0 < Lq)
    (ess : ss = Ks ^ 2 * Cs / Vs) :
    Lq * (Vs ^ 2 / Ks ^ 2) / (Vs * ss) = Lq * Vs ^ 2 / (Ks ^ 4 * Cs) := by
  subst ess
  field_simp

/-- On the line y = 4v/3, the expression that the loop equations give for d(y − 4v/3)/dx equals −1/(8·ep) + 64v²/27. -/
theorem rate_of_change_on_four_thirds_line (ep v : ℝ) (hep : 0 < ep) (hv : 0 < v) :
    (v - 4 * v / 3) / (2 * ep * (4 * v / 3)) - 4 * (-(4 * v / 3) ^ 2) / 3 = (-1) / (8 * ep) + 64 * v ^ 2 / 27 := by
  field_simp
  ring

/-- The function −2y − 2·ln(1 − y), which is the lowest-order time in units of τ for the scaled lamp voltage to rise to y, has derivative 2y/(1 − y) with respect to y for 0 < y < 1. -/
theorem derivative_of_rise_time_wrt_lamp_voltage (y : ℝ) (hy : 0 < y) (hne : 1 - y ≠ 0) :
    deriv (fun y ↦ (-2) * y - 2 * log (1 - y)) y = 2 * y / (1 - y) := by
  have hder : HasDerivAt (fun y ↦ (-2) * y - 2 * log (1 - y)) _ y :=
    ((hasDerivAt_id' _).const_mul (-2)).fun_sub ((((hasDerivAt_id' _).const_sub 1).log hne).const_mul 2)
  rw [hder.deriv]
  field_simp
  ring

/-- The energy of the inductor at current I₀, divided by the energy initially stored in the capacitor, equals Lq·Vs²/(Ks⁴·Cs), the value of ep. -/
theorem inductor_to_stored_energy_ratio (Ks Cs Vs Lq : ℝ) (hKs : 0 < Ks) (hCs : 0 < Cs) (hVs : 0 < Vs) (hLq : 0 < Lq) :
    Lq * (Vs ^ 2 / Ks ^ 2) ^ 2 / (Cs * Vs ^ 2) = Lq * Vs ^ 2 / (Ks ^ 4 * Cs) := by
  field_simp

/-- With ep set to zero, so that the first-order corrections drop out, the undelivered energy fraction 1/(1 + x)² equals f at the scaled time x = 1/√f − 1. -/
theorem undelivered_fraction_without_inductance (f : ℝ) (hf : 0 < f) (hne : (1 + (1 / √f - 1 + 0 * (9 * √f / 2 - 7 / 3))) ^ 2 ≠ 0)
    (hne1 : 3 * (1 + (1 / √f - 1 + 0 * (9 * √f / 2 - 7 / 3))) ≠ 0) :
    (1 + 0 * (9 / (1 + (1 / √f - 1 + 0 * (9 * √f / 2 - 7 / 3))) ^ 2 - 14 / (3 * (1 + (1 / √f - 1 + 0 * (9 * √f / 2 - 7 / 3)))))) / (1 + (1 / √f - 1 + 0 * (9 * √f / 2 - 7 / 3))) ^ 2 = f := by
  field_simp
  rw [Real.sq_sqrt (by positivity)]
  ring

/-- For positive y and z, with v = y + z, the expression that the loop equations give for dv/dx, divided by the one for dz/dx, equals 2·ep·y³/(z + 2·ep·y³). -/
theorem ratio_of_capacitor_to_inductor_voltage_rates (ep y z : ℝ) (hep : 0 < ep) (hy : 0 < y) (hz : 0 < z)
    (hne : (-y ^ 2) - (y + z - y) / (2 * ep * y) ≠ 0) :
    (-y ^ 2) / ((-y ^ 2) - (y + z - y) / (2 * ep * y)) = 2 * ep * y ^ 3 / (z + 2 * ep * y ^ 3) := by
  grind

/-- In terms of the stored energy E₀, the parameter ep = Lq·Vs²/(Ks⁴·Cs) equals (Lq/(2E₀))·(Vs/Ks)⁴. -/
theorem inductance_parameter_from_stored_energy (Ks Cs Vs Lq : ℝ) (hKs : 0 < Ks) (hCs : 0 < Cs) (hVs : 0 < Vs) (hLq : 0 < Lq) :
    Lq / (2 * (Cs * Vs ^ 2 / 2)) * (Vs / Ks) ^ 4 = Lq * Vs ^ 2 / (Ks ^ 4 * Cs) := by
  field_simp

end StrayInductanceInACapacitorDischarge
